import Mathlib

/-!
# Sensitivity of the peak temperature in flash heating

A square light flash heats one face of a thick wafer, treated as a half-space with constant material properties. The light is absorbed at the surface, heat flows only along the depth, the face loses no heat, and no phase change occurs. The peak temperature is taken as peak = T0 + rise, with rise = 2·Fl/√(π·k·Cv·tp). Here T0 is the uniform preheat temperature, rise the surface temperature rise at the end of the flash, Fl the absorbed energy per area (fluence), tp the flash duration, k the thermal conductivity and Cv the heat capacity per volume. For a flash specified by its constant absorbed flux q, the fluence is q·tp. An increase in preheat temperature is a, and a fractional increase in absorbed fluence is b.
-/

open Real

namespace SensitivityOfThePeakTemperatureIn

/-- At fixed preheat temperature and flash duration, the derivative of the peak temperature with respect to the absorbed fluence is the flash's temperature rise divided by the fluence. -/
theorem deriv_peak_wrt_fluence (Cv k Fl tp T0 rise peak : ℝ) (hCv : 0 < Cv) (hk : 0 < k) (hFl : 0 < Fl) (htp : 0 < tp)
    (hT0 : 0 < T0) (erise : rise = 2 * Fl / √(π * k * Cv * tp)) (epeak : peak = T0 + rise) :
    deriv (fun Fl ↦ T0 + 2 * Fl / √(π * k * Cv * tp)) Fl = (peak - T0) / Fl := by
  subst epeak erise
  have hder : HasDerivAt (fun Fl ↦ T0 + 2 * Fl / √(π * k * Cv * tp)) _ Fl :=
    (((hasDerivAt_id' _).const_mul 2).div_const (√(π * k * Cv * tp))).const_add T0
  rw [hder.deriv]
  field_simp
  ring

/-- At fixed preheat temperature and absorbed fluence, the derivative of the peak temperature with respect to the flash duration is minus the temperature rise divided by twice the duration. -/
theorem deriv_peak_wrt_duration_at_fixed_fluence (Cv k Fl tp T0 rise peak : ℝ) (hCv : 0 < Cv) (hk : 0 < k) (hFl : 0 < Fl) (htp : 0 < tp)
    (hT0 : 0 < T0) (erise : rise = 2 * Fl / √(π * k * Cv * tp)) (epeak : peak = T0 + rise) :
    deriv (fun tp ↦ T0 + 2 * Fl / √(π * k * Cv * tp)) tp = (-(peak - T0)) / (2 * tp) := by
  subst epeak erise
  have hder : HasDerivAt (fun tp ↦ T0 + 2 * Fl / √(π * k * Cv * tp)) _ tp :=
    ((hasDerivAt_const _ (2 * Fl)).fun_div (((hasDerivAt_id' _).const_mul (π * k * Cv)).sqrt (by positivity)) (by positivity)).const_add T0
  rw [hder.deriv]
  field_simp
  rw [Real.sq_sqrt (by positivity)]
  ring

/-- At fixed preheat temperature and absorbed flux, the derivative of the peak temperature with respect to the flash duration is the temperature rise divided by twice the duration. -/
theorem deriv_peak_wrt_duration_at_fixed_flux (Cv k tp T0 q : ℝ) (hCv : 0 < Cv) (hk : 0 < k) (htp : 0 < tp) (hT0 : 0 < T0) (hq : 0 < q) :
    deriv (fun tp ↦ T0 + 2 * (q * tp) / √(π * k * Cv * tp)) tp = 2 * (q * tp) / √(π * k * Cv * tp) / (2 * tp) := by
  have hder : HasDerivAt (fun tp ↦ T0 + 2 * (q * tp) / √(π * k * Cv * tp)) _ tp :=
    ((((hasDerivAt_id' _).const_mul q).const_mul 2).fun_div (((hasDerivAt_id' _).const_mul (π * k * Cv)).sqrt (by positivity)) (by positivity)).const_add T0
  rw [hder.deriv]
  field_simp
  rw [Real.sq_sqrt (by positivity)]
  ring

/-- If the preheat temperature increases by a and the absorbed fluence by the fraction b, the peak temperature increases by exactly a plus b times the original temperature rise. -/
theorem peak_shift_from_preheat_and_fluence_increase (Cv k Fl tp T0 a b rise peak : ℝ) (hCv : 0 < Cv) (hk : 0 < k) (hFl : 0 < Fl)
    (htp : 0 < tp) (hT0 : 0 < T0) (ha : 0 < a) (hb : 0 < b)
    (erise : rise = 2 * Fl / √(π * k * Cv * tp)) (epeak : peak = T0 + rise) :
    T0 + a + 2 * (Fl * (1 + b)) / √(π * k * Cv * tp) - peak = a + rise * b := by
  subst epeak erise
  ring

end SensitivityOfThePeakTemperatureIn
